import Mathlib

/-!
# Threshold voltage of an AlGaN/GaN Schottky gate versus barrier thickness

An ideal metal gate lies on a uniform, undoped AlGaN barrier above GaN. The layers are linear dielectrics, the field vanishes deep in the GaN, and the channel electrons are in equilibrium with the source at zero temperature.

Here q is the elementary charge, n the number of channel electrons per area, VG the gate voltage, sg the net polarisation charge per area at the interface, e1 the barrier's absolute permittivity, ph the Schottky barrier height in volts, and dE the conduction-band offset, an energy. The barrier thickness under the gate is t, except where a recess depth d appears: there t is the as-grown thickness and t − d remains under the gate. All these quantities are taken positive; sg, e1, ph and dE are independent of thickness and bias. The threshold voltage, taken as given, is ph − dE/q − sg·t/e1 for thickness t.
-/

open Real

namespace ThresholdVoltageOfAnAlganGan

/-- The band-edge energy per area of the electrons, n·(q·ph − dE − q·VG), plus the barrier's electrostatic energy per area, t·(sg − q·n)²/(2·e1), minus its empty-channel value, equals q·(Vth − VG)·n + q²·t·n²/(2·e1). Here Vth stands for ph − dE/q − sg·t/e1. -/
theorem band_edge_plus_barrier_energy_in_terms_of_threshold (t n q sg e1 ph dE VG : ℝ) (ht : 0 < t) (hn : 0 < n) (hq : 0 < q) (hsg : 0 < sg)
    (he1 : 0 < e1) (hph : 0 < ph) (hdE : 0 < dE) (hVG : 0 < VG) :
    n * (q * ph - dE - q * VG) + t * (sg - q * n) ^ 2 / (2 * e1) - t * sg ^ 2 / (2 * e1) = q * (ph - dE / q - sg * t / e1 - VG) * n + q ^ 2 * t * n ^ 2 / (2 * e1) := by
  field_simp
  ring

/-- The derivative of the threshold voltage ph − dE/q − sg·t/e1 with respect to the barrier thickness t is −sg/e1. -/
theorem threshold_deriv_wrt_barrier_thickness (t q sg e1 ph dE : ℝ) (ht : 0 < t) (hq : 0 < q) (hsg : 0 < sg) (he1 : 0 < e1)
    (hph : 0 < ph) (hdE : 0 < dE) :
    deriv (fun t ↦ ph - dE / q - sg * t / e1) t = (-sg) / e1 := by
  have hder : HasDerivAt (fun t ↦ ph - dE / q - sg * t / e1) _ t :=
    (((hasDerivAt_id' _).const_mul sg).div_const e1).const_sub (ph - dE / q)
  rw [hder.deriv]
  ring

/-- For a barrier grown to a fixed thickness t and recessed by a depth d, the derivative of the threshold voltage ph − dE/q − sg·(t − d)/e1 with respect to d is +sg/e1. -/
theorem threshold_deriv_wrt_recess_depth (t d q sg e1 ph dE : ℝ) (ht : 0 < t) (hd : 0 < d) (hq : 0 < q) (hsg : 0 < sg)
    (he1 : 0 < e1) (hph : 0 < ph) (hdE : 0 < dE) :
    deriv (fun d ↦ ph - dE / q - sg * (t - d) / e1) d = sg / e1 := by
  have hder : HasDerivAt (fun d ↦ ph - dE / q - sg * (t - d) / e1) _ d :=
    ((((hasDerivAt_id' _).const_sub t).const_mul sg).div_const e1).const_sub (ph - dE / q)
  rw [hder.deriv]
  ring

end ThresholdVoltageOfAnAlganGan
